import Mathlib

/-!
# Filling and strain dependence of a rectangular d band

An atom in a metal surface has a local d band modelled as a rectangle of width W, centred at ε_d, at zero temperature. Its filled fraction is f, and gd is its number of d states including spin. Relative to ε_d, the band energy is B = −gd·f(1 − f)W/2.

For the strain dependence, the atom has nine neighbours with equal couplings V = A0·(r0·r1)^(3/2)/d⁵. Here r0 and r1 are the d-orbital radii of the atom and of each neighbour, A0 is the constant of the coupling law, and d = d1(1 + s) is the bond length, with d1 its unstrained value and s the strain common to all bonds, positive in tension. The width is taken as W = √(12·9·V²), and the band centre relative to the Fermi level E_F as ε_d − E_F = (1/2 − f)W.
-/

open Real

namespace FillingAndStrainDependenceOfA

/-- The derivative of the band energy B with respect to the filled fraction f at fixed width W, divided by the number of d states gd, equals (f − 1/2)W. -/
theorem band_energy_deriv_filling_per_state (W f gd : ℝ) (hW : 0 < W) (hf : 0 < f) (hgd : 0 < gd) :
    deriv (fun f ↦ (-gd) * f * (1 - f) * W / 2) f / gd = (f - 1 / 2) * W := by
  have hder : HasDerivAt (fun f ↦ (-gd) * f * (1 - f) * W / 2) _ f :=
    ((((hasDerivAt_id' _).const_mul (-gd)).fun_mul ((hasDerivAt_id' _).const_sub 1)).mul_const W).div_const 2
  rw [hder.deriv]
  field_simp
  ring

/-- At fixed filling and fixed orbital radii, the derivative of the band centre relative to the Fermi level with respect to the common bond strain s, taken at s = 0, equals 5(f − 1/2) times the unstrained band width. -/
theorem band_centre_deriv_uniform_strain (f r0 r1 d1 A0 : ℝ) (hf : 0 < f) (hr0 : 0 < r0) (hr1 : 0 < r1) (hd1 : 0 < d1)
    (hA0 : 0 < A0) (hne : (d1 * (1 + 0)) ^ 5 ≠ 0) :
    deriv (fun s ↦ (1 / 2 - f) * √(12 * 9 * (A0 * (√(r0 * r1)) ^ 3 / (d1 * (1 + s)) ^ 5) ^ 2)) 0 = 5 * (f - 1 / 2) * √(12 * 9 * (A0 * (√(r0 * r1)) ^ 3 / (d1 * (1 + 0)) ^ 5) ^ 2) := by
  have hder : HasDerivAt (fun s ↦ (1 / 2 - f) * √(12 * 9 * (A0 * (√(r0 * r1)) ^ 3 / (d1 * (1 + s)) ^ 5) ^ 2)) _ 0 :=
    (((((hasDerivAt_const _ (A0 * (√(r0 * r1)) ^ 3)).fun_div ((((hasDerivAt_id' _).const_add 1).const_mul d1).fun_pow 5) (by positivity)).fun_pow 2).const_mul (12 * 9)).sqrt (by positivity)).const_mul (1 / 2 - f)
  rw [hder.deriv]
  grind

end FillingAndStrainDependenceOfA
